import Mathlib

/-!
# Hamilton's analogy: derivatives for a wrong wave number and for the reduced wavelength

A nonrelativistic particle of mass ms has kinetic energy Es in vacuum, where its potential energy is zero. In a wedge of potential energy −Us its speed is v = √(2(Es + Us)/ms) and its Lagrangian is L = Es + 2Us; v₀ = √(2Es/ms) is the vacuum speed. Equating ∫L dt/ħ with the spatial phase ∫k ds alone, omitting the term −ωt, gives the wrong relation ħk = L/v. The correct one is ħk = p, with k the wave number and p the momentum. Adding a constant Cs to the potential energy everywhere lowers L by Cs and leaves speeds unchanged.

In the last theorem, Us instead sets the strength of an example potential energy V = −Us·xs³. There xs is position, hb is ħ, and ℓ = hb/p is the reduced wavelength (wavelength divided by 2π).
-/

open Real

namespace HamiltonSAnalogyDerivativesForA

/-- The derivative of the inverse speed 1/v in the wedge with respect to the well depth Us, at Us = 0, is −1/(2·Es·v₀). -/
theorem inverse_speed_deriv_at_zero_well_depth (Es ms : ℝ) (hEs : 0 < Es) (hms : 0 < ms) (hne : √(2 * (Es + 0) / ms) ≠ 0) :
    deriv (fun Us ↦ 1 / √(2 * (Es + Us) / ms)) 0 = (-1) / (2 * Es * √(2 * Es / ms)) := by
  have hder : HasDerivAt (fun Us ↦ 1 / √(2 * (Es + Us) / ms)) _ 0 :=
    (hasDerivAt_const _ 1).fun_div (((((hasDerivAt_id' _).const_add Es).const_mul 2).div_const ms).sqrt (by positivity)) (by positivity)
  rw [hder.deriv]
  grind

/-- The derivative of L/v, the wrong expression for ħk, with respect to the well depth Us, at Us = 0, is (3/2)/v₀. -/
theorem lagrangian_over_speed_deriv_at_zero_well_depth (Es ms : ℝ) (hEs : 0 < Es) (hms : 0 < ms) (hne : √(2 * (Es + 0) / ms) ≠ 0) :
    deriv (fun Us ↦ (Es + 2 * Us) / √(2 * (Es + Us) / ms)) 0 = 3 / 2 / √(2 * Es / ms) := by
  have hder : HasDerivAt (fun Us ↦ (Es + 2 * Us) / √(2 * (Es + Us) / ms)) _ 0 :=
    (((hasDerivAt_id' _).const_mul 2).const_add Es).fun_div (((((hasDerivAt_id' _).const_add Es).const_mul 2).div_const ms).sqrt (by positivity)) (by positivity)
  rw [hder.deriv]
  grind

/-- With the potential energy raised everywhere by Cs > 0, the wrong expression for ħk becomes (L − Cs)/v. Its derivative with respect to Us, at Us = 0, is (3/2 + Cs/(2·Es))/v₀, which depends on Cs. -/
theorem shifted_lagrangian_over_speed_deriv_at_zero_well_depth (Es ms Cs : ℝ) (hEs : 0 < Es) (hms : 0 < ms) (hCs : 0 < Cs)
    (hne : √(2 * (Es + 0) / ms) ≠ 0) :
    deriv (fun Us ↦ (Es + 2 * Us - Cs) / √(2 * (Es + Us) / ms)) 0 = (3 / 2 + Cs / (2 * Es)) / √(2 * Es / ms) := by
  have hder : HasDerivAt (fun Us ↦ (Es + 2 * Us - Cs) / √(2 * (Es + Us) / ms)) _ 0 :=
    ((((hasDerivAt_id' _).const_mul 2).const_add Es).sub_const Cs).fun_div (((((hasDerivAt_id' _).const_add Es).const_mul 2).div_const ms).sqrt (by positivity)) (by positivity)
  rw [hder.deriv]
  grind

/-- For the potential energy V = −Us·xs³ with Us > 0, at a position xs > 0, the reduced wavelength satisfies dℓ/dxs = ℓ·(dV/dxs)/(2T). Here dV/dxs = −3·Us·xs², and T = Es + Us·xs³ is the local kinetic energy. -/
theorem reduced_wavelength_deriv_in_cubic_potential (Es Us ms hb xs : ℝ) (hEs : 0 < Es) (hUs : 0 < Us) (hms : 0 < ms) (hhb : 0 < hb)
    (hxs : 0 < xs) :
    deriv (fun xs ↦ hb / √(2 * ms * (Es + Us * xs ^ 3))) xs = hb / √(2 * ms * (Es + Us * xs ^ 3)) * ((-3) * Us * xs ^ 2) / (2 * (Es + Us * xs ^ 3)) := by
  have hder : HasDerivAt (fun xs ↦ hb / √(2 * ms * (Es + Us * xs ^ 3))) _ xs :=
    (hasDerivAt_const _ hb).fun_div ((((((hasDerivAt_id' _).fun_pow 3).const_mul Us).const_add Es).const_mul (2 * ms)).sqrt (by positivity)) (by positivity)
  rw [hder.deriv]
  field_simp
  rw [Real.sq_sqrt (by positivity)]
  ring

end HamiltonSAnalogyDerivativesForA
